import Mathlib

/-!
# Sums of squares behind the noncentrality of the one-way F test

The one-way F test compares the mean responses of several levels, such as the removal rates of polishing slurry batches. Each level has n runs, with independent normal errors of mean 0 and common variance σ². The noncentrality is n/σ² times the sum of squared deviations of the true means from their average.

For three levels, z1, z2, z3 are the observed level averages multiplied by √n/σ. Further, w is the value of a normal variable W with mean eta and unit variance, and t is the argument of the moment generating function of W².

For five levels, L is the range of the true means (largest minus smallest), and M is the midpoint of the two extremes, M − L/2 and M + L/2. The three middle means have signed offsets d1, d2, d3 from M, and mb is the average of all five means.
-/

open Real

namespace SumsOfSquaresBehindTheNoncentrality

/-- For three levels, the sum of squared deviations of z1, z2, z3 from their average equals the sum of the squares of the two contrasts (z1 − z2)/√2 and (z1 + z2 − 2·z3)/√6. -/
theorem three_level_sum_of_squares_eq_two_squared_contrasts (z1 z2 z3 : ℝ) :
    ((z1 - z2) / √2) ^ 2 + ((z1 + z2 - 2 * z3) / √6) ^ 2 = (z1 - (z1 + z2 + z3) / 3) ^ 2 + (z2 - (z1 + z2 + z3) / 3) ^ 2 + (z3 - (z1 + z2 + z3) / 3) ^ 2 := by
  grind

/-- For 1 − 2t ≠ 0, the exponent t·w² − (w − eta)²/2 in the integrand of the moment generating function of W² equals −(1 − 2t)/2 times the square of w − eta/(1 − 2t), plus the term eta²·t/(1 − 2t). -/
theorem mgf_exponent_complete_square (w eta t : ℝ) (hne : 1 - 2 * t ≠ 0) :
    t * w ^ 2 - (w - eta) ^ 2 / 2 = (-(1 - 2 * t)) / 2 * (w - eta / (1 - 2 * t)) ^ 2 + eta ^ 2 * t / (1 - 2 * t) := by
  grind

/-- For the five means M − L/2, M + L/2, M + d1, M + d2, M + d3, the sum of squared deviations from their average mb equals L²/2 + d1² + d2² + d3² − (d1 + d2 + d3)²/5. -/
theorem five_level_sum_of_squares_from_range_and_offsets (M L d1 d2 d3 mb : ℝ)
    (emb : mb = (M - L / 2 + (M + L / 2) + (M + d1) + (M + d2) + (M + d3)) / 5) :
    (M - L / 2 - mb) ^ 2 + (M + L / 2 - mb) ^ 2 + (M + d1 - mb) ^ 2 + (M + d2 - mb) ^ 2 + (M + d3 - mb) ^ 2 = L ^ 2 / 2 + d1 ^ 2 + d2 ^ 2 + d3 ^ 2 - (d1 + d2 + d3) ^ 2 / 5 := by
  subst emb
  ring

/-- For three offsets d1, d2, d3, three times the sum of their squares minus the square of their sum equals the sum of their squared pairwise differences. -/
theorem three_offsets_cauchy_schwarz_gap_eq_squared_differences (d1 d2 d3 : ℝ) :
    3 * (d1 ^ 2 + d2 ^ 2 + d3 ^ 2) - (d1 + d2 + d3) ^ 2 = (d1 - d2) ^ 2 + (d1 - d3) ^ 2 + (d2 - d3) ^ 2 := by
  ring

end SumsOfSquaresBehindTheNoncentrality
